import Mathlib

/-!
# Ambipolar diffusion and ionic current in a binary electrolyte

An ideal dilute, electroneutral electrolyte has one cation and one anion species, with Nernst–Planck fluxes along x. The charge numbers are zp and −w, and the diffusion coefficients are Dp (cation) and Dm (anion). den is zp·Dp + w·Dm, and Da is the ambipolar diffusion coefficient. The salt concentration at position x and time t is cx = 3 + exp(−Da·k²·t)·cos(k(x − u·t)), in a fixed unit, with wavenumber k and uniform fluid velocity u. The cation concentration is w·cx and the anion concentration zp·cx. J is the current density divided by the Faraday constant F. gphi is the x-derivative of the electric potential times F/(RT), with gas constant R and temperature T. fp and fm are the cation and anion flux densities divided by w and zp, respectively.
-/

open Real

namespace AmbipolarDiffusionAndIonicCurrentIn

/-- For a drifting, decaying cosine profile of the salt concentration, let the potential gradient be the sum of the ohmic term for a prescribed current density and the diffusion term. The Nernst–Planck fluxes of the two ions then together carry exactly this current density. -/
theorem ionic_fluxes_carry_prescribed_current (x t u k zp w Dp Dm J den Da cx gphi fm fp : ℝ) (hx : 0 < x) (ht : 0 < t) (hu : 0 < u)
    (hk : 0 < k) (hzp : 0 < zp) (hw : 0 < w) (hDp : 0 < Dp) (hDm : 0 < Dm) (hJ : 0 < J)
    (hne : zp * w * den * cx ≠ 0) (hne1 : cx ≠ 0) (eden : den = zp * Dp + w * Dm)
    (eDa : Da = Dp * Dm * (zp + w) / den)
    (ecx : cx = 3 + exp ((-Da) * k ^ 2 * t) * cos (k * (x - u * t)))
    (egphi : gphi = (-J) / (zp * w * den * cx) - (Dp - Dm) / den * deriv (fun x ↦ 3 + exp ((-(Dp * Dm * (zp + w) / (zp * Dp + w * Dm))) * k ^ 2 * t) * cos (k * (x - u * t))) x / cx)
    (efm : fm = u * cx - Dm * (deriv (fun x ↦ 3 + exp ((-(Dp * Dm * (zp + w) / (zp * Dp + w * Dm))) * k ^ 2 * t) * cos (k * (x - u * t))) x - w * cx * gphi))
    (efp : fp = u * cx - Dp * (deriv (fun x ↦ 3 + exp ((-(Dp * Dm * (zp + w) / (zp * Dp + w * Dm))) * k ^ 2 * t) * cos (k * (x - u * t))) x + zp * cx * gphi)) :
    zp * w * (fp - fm) = J := by
  subst efp efm egphi ecx eDa eden
  have hder : HasDerivAt (fun x ↦ 3 + exp ((-(Dp * Dm * (zp + w) / (zp * Dp + w * Dm))) * k ^ 2 * t) * cos (k * (x - u * t))) _ x :=
    ((((hasDerivAt_id' _).sub_const (u * t)).const_mul k).cos.const_mul (exp ((-(Dp * Dm * (zp + w) / (zp * Dp + w * Dm))) * k ^ 2 * t))).const_add 3
  rw [hder.deriv]
  grind

/-- The ambipolar diffusion coefficient is the sum of the two ionic diffusion coefficients, each weighted by the transference number of the other ion. -/
theorem ambipolar_coefficient_eq_weighted_mean (zp w Dp Dm den Da : ℝ) (hzp : 0 < zp) (hw : 0 < w) (hDp : 0 < Dp) (hDm : 0 < Dm)
    (eden : den = zp * Dp + w * Dm) (eDa : Da = Dp * Dm * (zp + w) / den) :
    Da = zp * Dp / den * Dm + w * Dm / den * Dp := by
  subst eDa eden
  ring

end AmbipolarDiffusionAndIonicCurrentIn
